import Mathlib

/-!
# Monopole charge of a multifold node and band dispersion of a lattice model

At a multifold node of pseudospin j, 2j + 1 bands of independent electrons meet, with H = ħv k·J and J the angular-momentum matrices. The band of helicity m has Chern number −2m, so the n lowest bands carry total charge n(2j + 1 − n). The theorems treat j and n as positive reals.

A cubic lattice model with such nodes has band energies proportional to m|d|, where d = (sin X, sin Y, 2pqr − 1). Here (X, Y, Z) is the wave vector times the lattice constant, p = cos²(X/2), q = cos²(Y/2) and r = cos²(Z/2). Thus sin²X = 4p(1 − p), sin²Y = 4q(1 − q) and cos Z = 2r − 1. The symbol dpq stands for the squared length |d|². The theorems are algebraic identities, with p, q and r taken positive.
-/

open Real

namespace MonopoleChargeOfAMultifoldNode

/-- The total charge n(2j + 1 − n) of the n lowest bands equals 2jn times the factor 1 − (n − 1)/(2j). -/
theorem total_charge_as_leading_term_with_relative_correction (j n : ℝ) (hj : 0 < j) (hn : 0 < n) :
    n * (2 * j + 1 - n) = 2 * j * n * (1 - (n - 1) / (2 * j)) := by
  field_simp
  ring

/-- With the filled fraction f = n/(2j + 1), the total charge n(2j + 1 − n) equals (2j + 1)² f(1 − f). -/
theorem total_charge_in_terms_of_filled_fraction (j n : ℝ) (hj : 0 < j) (hn : 0 < n) :
    n * (2 * j + 1 - n) = (2 * j + 1) ^ 2 * (n / (2 * j + 1)) * (1 - n / (2 * j + 1)) := by
  field_simp

/-- In the lattice model, |d|² − cos²Z equals 4[p(1 − p) + q(1 − q) + r(1 − pq) − r²(1 − p²q²)]. -/
theorem d_squared_minus_cos_squared_expansion (p q r dpq : ℝ) (hp : 0 < p) (hq : 0 < q) (hr : 0 < r)
    (edpq : dpq = 4 * p * (1 - p) + 4 * q * (1 - q) + (2 * p * q * r - 1) ^ 2) :
    dpq - (2 * r - 1) ^ 2 = 4 * (p * (1 - p) + q * (1 - q) + r * (1 - p * q) - r ^ 2 * (1 - p ^ 2 * q ^ 2)) := by
  subst edpq
  ring

/-- At r = 1, which is the plane Z = 0, |d|² − 1 factorises as 4(1 − p)(1 − q)(p + q + pq). -/
theorem d_squared_minus_one_factorises_on_central_plane (p q : ℝ) (hp : 0 < p) (hq : 0 < q) :
    4 * p * (1 - p) + 4 * q * (1 - q) + (2 * p * q * 1 - 1) ^ 2 - 1 = 4 * (1 - p) * (1 - q) * (p + q + p * q) := by
  ring

end MonopoleChargeOfAMultifoldNode
